import Mathlib

/-!
# Thermal stress and piezoresistance around a lined copper via in silicon

A long Cu via with a polymer liner of outer radius xa stands in (001) Si. The materials are bonded, isotropic and linear elastic, in plane strain, after a uniform temperature change ΔT. At radius xr, the radial displacement beyond the free thermal expansion of Si is u = xr·(xA + xB·(xa/xr)²), with constants xA, xB. For a material with bulk modulus K and linear expansion coefficient α, xm is the shear modulus, xk = K + xm/3 and xt = 3(α − α_Si)KΔT. In the interface theorems, xk, xm, xt belong to the liner, xmu is the shear modulus of Si, and xs is the radial stress in Si at xa (tension positive). The theorems take all these variables positive. Piezoresistance is linear, with cubic coefficients p11, p12, p44; ph is the angle from a conducting channel to the radius.
-/

open Real

namespace ThermalStressAndPiezoresistanceAroundA

/-- With radial strain du/dxr and hoop strain u/xr, Hooke's law gives the radial stress 2·xk·xA − 2·xm·xB·(xa/xr)² − xt. -/
theorem radial_stress_from_hookes_law (xr xa xA xB xk xm xt : ℝ) (hxr : 0 < xr) (hxa : 0 < xa) (hxA : 0 < xA) (hxB : 0 < xB)
    (hxk : 0 < xk) (hxm : 0 < xm) (hxt : 0 < xt) :
    (xk - xm) * (deriv (fun xr ↦ xr * (xA + xB * (xa / xr) ^ 2)) xr + xA + xB * (xa / xr) ^ 2) + 2 * xm * deriv (fun xr ↦ xr * (xA + xB * (xa / xr) ^ 2)) xr - xt = 2 * xk * xA - 2 * xm * xB * (xa / xr) ^ 2 - xt := by
  have hder : HasDerivAt (fun xr ↦ xr * (xA + xB * (xa / xr) ^ 2)) _ xr :=
    (hasDerivAt_id' _).fun_mul (((((hasDerivAt_const _ xa).fun_div (hasDerivAt_id' _) (by positivity)).fun_pow 2).const_mul xB).const_add xA)
  rw [hder.deriv]
  grind

/-- With radial strain du/dxr and hoop strain u/xr, Hooke's law gives the hoop stress 2·xk·xA + 2·xm·xB·(xa/xr)² − xt. -/
theorem hoop_stress_from_hookes_law (xr xa xA xB xk xm xt : ℝ) (hxr : 0 < xr) (hxa : 0 < xa) (hxA : 0 < xA) (hxB : 0 < xB)
    (hxk : 0 < xk) (hxm : 0 < xm) (hxt : 0 < xt) :
    (xk - xm) * (deriv (fun xr ↦ xr * (xA + xB * (xa / xr) ^ 2)) xr + xA + xB * (xa / xr) ^ 2) + 2 * xm * (xA + xB * (xa / xr) ^ 2) - xt = 2 * xk * xA + 2 * xm * xB * (xa / xr) ^ 2 - xt := by
  have hder : HasDerivAt (fun xr ↦ xr * (xA + xB * (xa / xr) ^ 2)) _ xr :=
    (hasDerivAt_id' _).fun_mul (((((hasDerivAt_const _ xa).fun_div (hasDerivAt_id' _) (by positivity)).fun_pow 2).const_mul xB).const_add xA)
  rw [hder.deriv]
  grind

/-- For the displacement u in plane strain, Hooke's law gives the axial stress 2·(xk − xm)·xA − xt, which does not depend on the radius. -/
theorem axial_stress_from_hookes_law (xr xa xA xB xk xm xt : ℝ) (hxr : 0 < xr) (hxa : 0 < xa) (hxA : 0 < xA) (hxB : 0 < xB)
    (hxk : 0 < xk) (hxm : 0 < xm) (hxt : 0 < xt) :
    (xk - xm) * (deriv (fun xr ↦ xr * (xA + xB * (xa / xr) ^ 2)) xr + xA + xB * (xa / xr) ^ 2) - xt = 2 * (xk - xm) * xA - xt := by
  have hder : HasDerivAt (fun xr ↦ xr * (xA + xB * (xa / xr) ^ 2)) _ xr :=
    (hasDerivAt_id' _).fun_mul (((((hasDerivAt_const _ xa).fun_div (hasDerivAt_id' _) (by positivity)).fun_pow 2).const_mul xB).const_add xA)
  rw [hder.deriv]
  grind

/-- The derivative of the radial stress with respect to xr equals the hoop stress minus the radial stress, divided by xr. -/
theorem stresses_satisfy_radial_equilibrium (xr xa xA xB xk xm xt : ℝ) (hxr : 0 < xr) (hxa : 0 < xa) (hxA : 0 < xA) (hxB : 0 < xB)
    (hxk : 0 < xk) (hxm : 0 < xm) (hxt : 0 < xt) :
    deriv (fun xr ↦ 2 * xk * xA - 2 * xm * xB * (xa / xr) ^ 2 - xt) xr = (2 * xk * xA + 2 * xm * xB * (xa / xr) ^ 2 - xt - (2 * xk * xA - 2 * xm * xB * (xa / xr) ^ 2 - xt)) / xr := by
  have hder : HasDerivAt (fun xr ↦ 2 * xk * xA - 2 * xm * xB * (xa / xr) ^ 2 - xt) _ xr :=
    (((((hasDerivAt_const _ xa).fun_div (hasDerivAt_id' _) (by positivity)).fun_pow 2).const_mul (2 * xm * xB)).const_sub (2 * xk * xA)).sub_const xt
  rw [hder.deriv]
  ring

/-- For a channel at angle ψ to [100] and at polar angle θ = ψ + ph, the angular factor of the resistivity change is (p11 − p12)·cos 2ψ·cos 2θ + p44·sin 2ψ·sin 2θ. At ψ = 0 it reduces to (p11 − p12)·cos(2·ph). -/
theorem piezoresistance_angular_factor_for_100_channel (ph p11 p12 p44 : ℝ) :
    (p11 - p12) * cos (2 * 0) * cos (2 * (0 + ph)) + p44 * sin (2 * 0) * sin (2 * (0 + ph)) = (p11 - p12) * cos (2 * ph) := by
  norm_num

/-- The liner constants A = [xs·(1 − xm/xmu) + xt]/[2(xk + xm)] and B = −[xs·(1 + xk/xmu) + xt]/[2(xk + xm)] satisfy A + B = −xs/(2·xmu). This is the condition that the radial displacements of liner and Si agree at radius xa. -/
theorem displacement_continuous_at_liner_silicon_interface (xk xm xt xs xmu : ℝ) (hxk : 0 < xk) (hxm : 0 < xm) (hxt : 0 < xt) (hxs : 0 < xs)
    (hxmu : 0 < xmu) :
    (xs * (1 - xm / xmu) + xt) / (2 * (xk + xm)) - (xs * (1 + xk / xmu) + xt) / (2 * (xk + xm)) = (-xs) / (2 * xmu) := by
  field_simp
  ring

/-- With the liner constants A = [xs·(1 − xm/xmu) + xt]/[2(xk + xm)] and B = −[xs·(1 + xk/xmu) + xt]/[2(xk + xm)], the liner's radial stress at radius xa, 2·xk·A − 2·xm·B − xt, equals the radial stress xs in the Si there. -/
theorem radial_stress_continuous_at_liner_silicon_interface (xk xm xt xs xmu : ℝ) (hxk : 0 < xk) (hxm : 0 < xm) (hxt : 0 < xt) (hxs : 0 < xs)
    (hxmu : 0 < xmu) :
    2 * xk * (xs * (1 - xm / xmu) + xt) / (2 * (xk + xm)) + 2 * xm * (xs * (1 + xk / xmu) + xt) / (2 * (xk + xm)) - xt = xs := by
  field_simp
  ring

end ThermalStressAndPiezoresistanceAroundA
